import Mathlib

/-!
# Throughput of a batch ALD reactor as a function of load

A batch reactor for atomic layer deposition coats x wafers per run. A run consists of a load overhead tl and n equal deposition cycles, each lasting a + b·x. Here a is the part of the cycle time that does not depend on the load, and b is the additional time per cycle for each wafer. The quantities tl, a and b are positive and independent of the load, and x is treated as a positive real number. Identical runs follow one another without idle time, so the throughput, in wafers per unit time, is x / (tl + n·(a + b·x)). The load-independent part of the run time is tl + n·a. The throughput ceiling 1/(n·b) is the limit of this formula for large loads at fixed tl, n, a and b.
-/

open Real

namespace ThroughputOfABatchAldReactor

/-- The derivative of the throughput with respect to the load equals the load-independent part of the run time divided by the square of the whole run time. -/
theorem deriv_throughput_wrt_load (x tl n a b : ℝ) (hx : 0 < x) (htl : 0 < tl) (hn : 0 < n) (ha : 0 < a) (hb : 0 < b) :
    deriv (fun x ↦ x / (tl + n * (a + b * x))) x = (tl + n * a) / (tl + n * (a + b * x)) ^ 2 := by
  have hder : HasDerivAt (fun x ↦ x / (tl + n * (a + b * x))) _ x :=
    (hasDerivAt_id' _).fun_div (((((hasDerivAt_id' _).const_mul b).const_add a).const_mul n).const_add tl) (by positivity)
  rw [hder.deriv]
  ring

/-- Adding one wafer to the load changes the throughput by the load-independent part of the run time divided by the product of the run times before and after the addition. -/
theorem throughput_gain_from_one_more_wafer (x tl n a b : ℝ) (hx : 0 < x) (htl : 0 < tl) (hn : 0 < n) (ha : 0 < a) (hb : 0 < b) :
    (x + 1) / (tl + n * (a + b * (x + 1))) - x / (tl + n * (a + b * x)) = (tl + n * a) / ((tl + n * a + n * b * x) * (tl + n * a + n * b * (x + 1))) := by
  field_simp
  ring

/-- The ceiling 1/(n·b) minus the throughput equals the load-independent part of the run time divided by the product of n·b and the whole run time. -/
theorem throughput_gap_to_ceiling (x tl n a b : ℝ) (hx : 0 < x) (htl : 0 < tl) (hn : 0 < n) (ha : 0 < a) (hb : 0 < b) :
    1 / (n * b) - x / (tl + n * (a + b * x)) = (tl + n * a) / (n * b * (tl + n * a + n * b * x)) := by
  field_simp
  ring

end ThroughputOfABatchAldReactor
